import Mathlib

/-!
# Algebraic steps toward a passivity bound on flat negative permittivity

A passive, causal medium has relative permittivity ε(z) = ε∞ + ∫dμ(x)/(x²−z²). Here μ is an even, non-negative measure over resonance frequencies x, and z is the field's frequency, real in the theorems and also written ω. The theorems are steps toward bounding how closely ε can follow a constant target εm < ε∞ across a band.

The lower and upper band edges are the frequencies w1 and w2, and Bs = 2(w2−w1)/(w1+w2) is the fractional bandwidth. The squared frequencies are t = x², s = ω² and W = Ω², where Ω < w1 and μ vanishes for |x| < Ω. Further, k = ε∞−εm, a1 = w1²−W and a2 = w2²−W. The single-resonance medium is the undamped model ε(ω) = ε∞ − S/(ω²−W), with strength S = 2·k·a1·a2/(a1+a2).
-/

open Real

namespace AlgebraicStepsTowardAPassivityBound

/-- For distinct positive x and z, the average of the kernel 1/(x − z) over the resonance frequencies x and −x is z/(x² − z²). -/
theorem kernel_averaged_over_mirror_frequencies (x z : ℝ) (hx : 0 < x) (hz : 0 < z) (hne : x - z ≠ 0) (hne1 : (-x) - z ≠ 0)
    (hne2 : x ^ 2 - z ^ 2 ≠ 0) :
    (1 / (x - z) + 1 / ((-x) - z)) / 2 = z / (x ^ 2 - z ^ 2) := by
  field_simp
  ring

/-- Away from the resonance s = t, the derivative of the weighted kernel (s − W)/(t − s) with respect to the squared frequency s is (t − W)/(t − s)². -/
theorem deriv_weighted_resonance_kernel (t s W : ℝ) (ht : 0 < t) (hs : 0 < s) (hW : 0 < W) (hne : t - s ≠ 0)
    (hne1 : (t - s) ^ 2 ≠ 0) :
    deriv (fun s ↦ (s - W) / (t - s)) s = (t - W) / (t - s) ^ 2 := by
  have hder : HasDerivAt (fun s ↦ (s - W) / (t - s)) _ s :=
    ((hasDerivAt_id' _).sub_const W).fun_div ((hasDerivAt_id' _).const_sub t) hne
  rw [hder.deriv]
  ring

/-- The difference of the squared band edges divided by their sum, (w2² − w1²)/(w1² + w2²), equals Bs/(1 + Bs²/4). -/
theorem squared_edge_ratio_in_fractional_bandwidth (w1 w2 Bs : ℝ) (hw1 : 0 < w1) (hw2 : 0 < w2) (hne : 1 + Bs ^ 2 / 4 ≠ 0)
    (eBs : Bs = 2 * (w2 - w1) / (w1 + w2)) :
    (w2 ^ 2 - w1 ^ 2) / (w1 ^ 2 + w2 ^ 2) = Bs / (1 + Bs ^ 2 / 4) := by
  subst eBs
  field_simp
  ring

/-- In the single-resonance medium, the deviation ε − εm = k − S/a1 at the lower band edge equals −k(a2 − a1)/(a1 + a2). -/
theorem single_resonance_deviation_at_lower_edge (k a1 a2 : ℝ) (hk : 0 < k) (ha1 : 0 < a1) (ha2 : 0 < a2) :
    k - 2 * k * a1 * a2 / (a1 + a2) / a1 = (-k) * (a2 - a1) / (a1 + a2) := by
  field_simp
  ring

/-- In the single-resonance medium, the deviation ε − εm = k − S/a2 at the upper band edge equals k(a2 − a1)/(a1 + a2). -/
theorem single_resonance_deviation_at_upper_edge (k a1 a2 : ℝ) (hk : 0 < k) (ha1 : 0 < a1) (ha2 : 0 < a2) :
    k - 2 * k * a1 * a2 / (a1 + a2) / a2 = k * (a2 - a1) / (a1 + a2) := by
  field_simp
  ring

/-- The width of the band divided by its upper edge, (w2 − w1)/w2, equals Bs/(1 + Bs/2). -/
theorem width_over_upper_edge_in_fractional_bandwidth (w1 w2 Bs : ℝ) (hw1 : 0 < w1) (hw2 : 0 < w2) (hne : 1 + Bs / 2 ≠ 0)
    (eBs : Bs = 2 * (w2 - w1) / (w1 + w2)) :
    (w2 - w1) / w2 = Bs / (1 + Bs / 2) := by
  subst eBs
  grind

/-- Away from the resonance s = t, the permittivity kernel 1/(t − s) minus its zero-frequency value 1/t equals s/(t(t − s)). -/
theorem resonance_kernel_minus_static_value (t s : ℝ) (ht : 0 < t) (hs : 0 < s) (hne : t - s ≠ 0) (hne1 : t * (t - s) ≠ 0) :
    1 / (t - s) - 1 / t = s / (t * (t - s)) := by
  field_simp
  ring

end AlgebraicStepsTowardAPassivityBound
